import Mathlib

/-!
# Admittance of a Schottky contact with interface states

A metal contacts an n-type semiconductor through a thin layer; interface states at one energy exchange electrons only with the conduction band. Barrier emission is thermionic; the interface electron density varies as exp(x).

Per area, a and b are the stationary currents of electrons leaving and entering the semiconductor; cl, cs and ct the low-frequency capacitances of layer, depletion region and states; ca = cl+cs, cd = ca+ct; g = qJ/kT with J the net current, b neglected. In units of kT/q, u and x are decreases of band bending, v a rise of forward voltage. r is the ratio of empty to filled states at x = 0, ff the filled fraction at x. tau and th are relaxation times at fixed band bending and fixed voltage, s the Laplace variable, Ys the admittance, z = s·th/(1+s·th). Per unit voltage step, ut and Qt are band-bending decrease and added electron charge after time t.
-/

open Real

namespace AdmittanceOfASchottkyContactWith

/-- At fixed applied voltage, the derivative of the net barrier current with respect to the decrease u of band bending, taken at u = 0, is the stationary net current a − b. -/
theorem deriv_barrier_current_wrt_band_bending (a b : ℝ) (ha : 0 < a) (hb : 0 < b) :
    deriv (fun u ↦ a * exp u - b * exp (u - 0)) 0 = a - b := by
  have hder : HasDerivAt (fun u ↦ a * exp u - b * exp (u - 0)) _ 0 :=
    ((hasDerivAt_id' _).exp.const_mul a).fun_sub (((hasDerivAt_id' _).sub_const 0).exp.const_mul b)
  rw [hder.deriv]
  norm_num

/-- At fixed band bending, the derivative of the net barrier current with respect to the forward voltage v, taken at v = 0, is the stationary current b of electrons from the metal. -/
theorem deriv_barrier_current_wrt_voltage (a b : ℝ) (ha : 0 < a) (hb : 0 < b) :
    deriv (fun v ↦ a * exp 0 - b * exp (0 - v)) 0 = b := by
  have hder : HasDerivAt (fun v ↦ a * exp 0 - b * exp (0 - v)) _ 0 :=
    (((hasDerivAt_id' _).const_sub 0).exp.const_mul b).const_sub (a * exp 0)
  rw [hder.deriv]
  norm_num

/-- The derivative of the stationary occupancy of the states with respect to the decrease x of band bending is ff·(1 − ff). -/
theorem deriv_stationary_occupancy (x r ff : ℝ) (hx : 0 < x) (hr : 0 < r) (eff : ff = 1 / (1 + r * exp (-x))) :
    deriv (fun x ↦ 1 / (1 + r * exp (-x))) x = ff * (1 - ff) := by
  subst eff
  have hder : HasDerivAt (fun x ↦ 1 / (1 + r * exp (-x))) _ x :=
    (hasDerivAt_const _ 1).fun_div (((hasDerivAt_id' _).fun_neg.exp.const_mul r).const_add 1) (by positivity)
  rw [hder.deriv]
  field_simp
  ring

/-- The derivative of the admittance with respect to s at s = 0 is the series capacitance of cl and cs + ct, plus the excess term g·tau·cl·ct/cd². -/
theorem deriv_admittance_at_zero_eq_capacitance_with_excess (g cl cs ct tau cd : ℝ) (hg : 0 < g) (hcl : 0 < cl) (hcs : 0 < cs) (hct : 0 < ct)
    (htau : 0 < tau) (hne : cl + cs + ct / (1 + 0 * tau) ≠ 0) (hne1 : 1 + 0 * tau ≠ 0)
    (ecd : cd = cl + cs + ct) :
    deriv (fun s ↦ (g + s * (cs + ct / (1 + s * tau))) * cl / (cl + cs + ct / (1 + s * tau))) 0 = cl * (cs + ct) / cd + g * tau * cl * ct / cd ^ 2 := by
  subst ecd
  have hder : HasDerivAt (fun s ↦ (g + s * (cs + ct / (1 + s * tau))) * cl / (cl + cs + ct / (1 + s * tau))) _ 0 :=
    ((((hasDerivAt_id' _).fun_mul (((hasDerivAt_const _ ct).fun_div (((hasDerivAt_id' _).mul_const tau).const_add 1) (by positivity)).const_add cs)).const_add g).mul_const cl).fun_div (((hasDerivAt_const _ ct).fun_div (((hasDerivAt_id' _).mul_const tau).const_add 1) (by positivity)).const_add (cl + cs)) (by positivity)
  rw [hder.deriv]
  field_simp
  ring

/-- With the exponential band-bending response to a voltage step and the state charge that neutrality assigns to it, tau times the time derivative of this charge equals ct·ut − Qt. -/
theorem step_response_satisfies_state_charging_equation (cl cs ct tau t ca cd th ut Qt : ℝ) (hcl : 0 < cl) (hcs : 0 < cs) (hct : 0 < ct)
    (htau : 0 < tau) (ht : 0 < t) (eca : ca = cl + cs) (ecd : cd = cl + cs + ct)
    (eth : th = tau * ca / cd) (eut : ut = cl / cd + cl * ct / (ca * cd) * exp ((-t) / th))
    (eQt : Qt = cl - ca * ut) :
    tau * deriv (fun t ↦ cl - (cl + cs) * (cl / (cl + cs + ct) + cl * ct / ((cl + cs) * (cl + cs + ct)) * exp ((-t) / (tau * (cl + cs) / (cl + cs + ct))))) t = ct * ut - Qt := by
  subst eQt eut eth ecd eca
  have hder : HasDerivAt (fun t ↦ cl - (cl + cs) * (cl / (cl + cs + ct) + cl * ct / ((cl + cs) * (cl + cs + ct)) * exp ((-t) / (tau * (cl + cs) / (cl + cs + ct))))) _ t :=
    (((((hasDerivAt_id' _).fun_neg.div_const (tau * (cl + cs) / (cl + cs + ct))).exp.const_mul (cl * ct / ((cl + cs) * (cl + cs + ct)))).const_add (cl / (cl + cs + ct))).const_mul (cl + cs)).const_sub cl
  rw [hder.deriv]
  field_simp
  ring

/-- For real positive s, the admittance expression obtained from the step response, written with the relaxation time th, equals the closed form Ys written with tau. -/
theorem admittance_from_step_response_eq_closed_form (g cl cs ct tau s Ys ca cd th z : ℝ) (hg : 0 < g) (hcl : 0 < cl) (hcs : 0 < cs)
    (hct : 0 < ct) (htau : 0 < tau) (hs : 0 < s)
    (eYs : Ys = (g + s * (cs + ct / (1 + s * tau))) * cl / (cl + cs + ct / (1 + s * tau)))
    (eca : ca = cl + cs) (ecd : cd = cl + cs + ct) (eth : th = tau * ca / cd)
    (ez : z = s * th / (1 + s * th)) :
    g * cl / cd * (1 + ct / ca * z) + s * cl * (1 - cl / cd - cl * ct / (ca * cd) * z) = Ys := by
  subst ez eth ecd eca eYs
  field_simp
  ring

end AdmittanceOfASchottkyContactWith
